import Mathlib

/-!
# Total cut volume and load balance of a wearing conical diamond

A rigid, initially sharp conical diamond slides under constant load Ws over a rigid–plastic pad of hardness Hs; tt is the tangent of the half-angle between axis and flank. The pressure Hs acts on the front half of the projected contact disc, so the contact radius is aa = √(2Ws/(πHs)). By Archard's law the tip loses volume ks·Ws per sliding distance, leaving a flat of radius rr. The whole groove volume is removed from the pad.

Cutting stops at the sliding distance Xs = 2aa/(3·ks·Hs·tt). The total pad volume removed is Qs = (2/5)·G₀·Xs, where G₀ = 2Ws/(π·Hs·tt) is the initial volume cut per distance. These expressions are taken as given.

In a variant, a fraction bs of the flat and half of the surrounding contact annulus bear the pressure Hs; aa is then the initial contact radius and b the current one.
-/

open Real

namespace TotalCutVolumeAndLoadBalance

/-- At fixed load, hardness and wear constant, the total removed volume satisfies tt·(dQs/dtt)/Qs = −2. That is, the derivative of ln Qs with respect to ln tt is −2. -/
theorem log_derivative_of_total_volume_wrt_log_tan_half_angle_eq_neg_two (tt Hs ks Ws Xs Qs : ℝ) (htt : 0 < tt) (hHs : 0 < Hs) (hks : 0 < ks) (hWs : 0 < Ws)
    (eXs : Xs = 2 * √(2 * Ws / (π * Hs)) / (3 * ks * Hs * tt))
    (eQs : Qs = 2 / 5 * (2 * Ws / (π * Hs * tt)) * Xs) :
    tt * deriv (fun tt ↦ 2 / 5 * (2 * Ws / (π * Hs * tt)) * (2 * √(2 * Ws / (π * Hs)) / (3 * ks * Hs * tt))) tt / Qs = -2 := by
  subst eQs eXs
  have hder : HasDerivAt (fun tt ↦ 2 / 5 * (2 * Ws / (π * Hs * tt)) * (2 * √(2 * Ws / (π * Hs)) / (3 * ks * Hs * tt))) _ tt :=
    (((hasDerivAt_const _ (2 * Ws)).fun_div ((hasDerivAt_id' _).const_mul (π * Hs)) (by positivity)).const_mul (2 / 5)).fun_mul ((hasDerivAt_const _ (2 * √(2 * Ws / (π * Hs)))).fun_div ((hasDerivAt_id' _).const_mul (3 * ks * Hs)) (by positivity))
  rw [hder.deriv]
  field_simp
  ring

/-- At fixed load, hardness and half-angle, the total removed volume satisfies ks·(dQs/dks)/Qs = −1. That is, the derivative of ln Qs with respect to ln ks is −1. -/
theorem log_derivative_of_total_volume_wrt_log_wear_constant_eq_neg_one (tt Hs ks Ws Xs Qs : ℝ) (htt : 0 < tt) (hHs : 0 < Hs) (hks : 0 < ks) (hWs : 0 < Ws)
    (eXs : Xs = 2 * √(2 * Ws / (π * Hs)) / (3 * ks * Hs * tt))
    (eQs : Qs = 2 / 5 * (2 * Ws / (π * Hs * tt)) * Xs) :
    ks * deriv (fun ks ↦ 2 / 5 * (2 * Ws / (π * Hs * tt)) * (2 * √(2 * Ws / (π * Hs)) / (3 * ks * Hs * tt))) ks / Qs = -1 := by
  subst eQs eXs
  have hder : HasDerivAt (fun ks ↦ 2 / 5 * (2 * Ws / (π * Hs * tt)) * (2 * √(2 * Ws / (π * Hs)) / (3 * ks * Hs * tt))) _ ks :=
    ((hasDerivAt_const _ (2 * √(2 * Ws / (π * Hs)))).fun_div ((((hasDerivAt_id' _).const_mul 3).mul_const Hs).mul_const tt) (by positivity)).const_mul (2 / 5 * (2 * Ws / (π * Hs * tt)))
  rw [hder.deriv]
  field_simp
  ring

/-- With aa² − 2·bs·rr² substituted for b² − rr², the load π·Hs·[(b² − rr²)/2 + bs·rr²] borne by the annulus and the flat equals π·aa²·Hs/2, the load borne by the initially sharp cone. -/
theorem load_on_annulus_and_flat_eq_initial_load (rr aa Hs bs : ℝ) (hrr : 0 < rr) (haa : 0 < aa) (hHs : 0 < Hs) (hbs : 0 < bs) :
    π * Hs * ((aa ^ 2 - 2 * bs * rr ^ 2) / 2 + bs * rr ^ 2) = π * aa ^ 2 * Hs / 2 := by
  ring

end TotalCutVolumeAndLoadBalance
